import Mathlib

/-!
# Ion removal of an oxidised layer on MoS₂ with etching of the exposed crystal

Oxidation has turned the top of a MoS₂ crystal into a modified layer, which ions remove in small patches. Initially the whole area is covered. Each covered patch clears as a whole, with probability dt/tau in a short time dt, and protects the crystal beneath it until then. A cleared patch loses MoS₂ at the constant rate R (thickness per time) and is not oxidised again.

Thicknesses are averages over the area, counted as MoS₂. The time since the start of removal is t, tau is the mean clearing time of a patch, theta is the fraction of the area still covered at t, D is the initial thickness of the modified layer, and epc is the total thickness removed up to t. The ratio t/tau is written x.
-/

open Real

namespace IonRemovalOfAnOxidisedLayer

/-- The covered fraction theta = e^(−t/tau) has the time derivative −theta/tau. -/
theorem deriv_covered_fraction (t tau theta : ℝ) (ht : 0 < t) (htau : 0 < tau) (etheta : theta = exp ((-t) / tau)) :
    deriv (fun t ↦ exp ((-t) / tau)) t = (-theta) / tau := by
  subst etheta
  have hder : HasDerivAt (fun t ↦ exp ((-t) / tau)) _ t :=
    ((hasDerivAt_id' _).fun_neg.div_const tau).exp
  rw [hder.deriv]
  ring

/-- The removed thickness, given as the sum of the contributions of the modified layer and the exposed crystal, equals R·t + (D − R·tau)·(1 − e^(−t/tau)). -/
theorem removed_thickness_eq_linear_add_saturating (t tau D R epc : ℝ) (ht : 0 < t) (htau : 0 < tau) (hD : 0 < D) (hR : 0 < R)
    (eepc : epc = D * (1 - exp ((-t) / tau)) + R * (t - tau * (1 - exp ((-t) / tau)))) :
    epc = R * t + (D - R * tau) * (1 - exp ((-t) / tau)) := by
  subst eepc
  ring

/-- The tangent to the curve of removed thickness against time, drawn at t = x·tau, meets the thickness axis at D − R·tau times the factor 1 − (1 + x)·e^(−x). The derivative of this factor with respect to x is x·e^(−x) for x > 0. -/
theorem deriv_tangent_intercept_factor (x : ℝ) (hx : 0 < x) :
    deriv (fun x ↦ 1 - (1 + x) * exp (-x)) x = x * exp (-x) := by
  have hder : HasDerivAt (fun x ↦ 1 - (1 + x) * exp (-x)) _ x :=
    (((hasDerivAt_id' _).const_add 1).fun_mul (hasDerivAt_id' _).fun_neg.exp).const_sub 1
  rw [hder.deriv]
  ring

end IonRemovalOfAnOxidisedLayer
